import Mathlib

/-!
# Zinc deposition from ZnSO₄ with Na₂SO₄: uniform sodium versus zero sodium flux

Zinc deposits on a cathode across a steady, stagnant, electroneutral film of ideal solution, with bulk concentrations cm of ZnSO₄ and cs of Na₂SO₄. Fluxes follow the Nernst–Planck equation; sodium and sulfate do not react. Potentials are in units of RT/F and vanish in the bulk.

A wrong attempt holds sodium at 2·cs everywhere. With local zinc concentration u, sulfate is then u + cs and the potential is log((u + cs)/(cm + cs))/2. Jz is the zinc flux towards the cathode, gw the ratio of that flux to its diffusive part, and Da and Db the diffusion coefficients of zinc and sodium.

The correct treatment gives sodium and sulfate zero flux, so their concentrations c2 and c3 follow Boltzmann distributions in the potential p. Electroneutrality gives the zinc concentration c1 = c3 − c2/2, and Ctot = c1 + c2 + c3.
-/

open Real

namespace ZincDepositionFromZnsoWithNa

/-- In the wrong attempt, twice the sulfate concentration u + cs times the derivative of the potential with respect to u equals 1. This is the condition of zero sulfate flux. -/
theorem uniform_sodium_potential_satisfies_zero_sulfate_flux (u cm cs : ℝ) (hu : 0 < u) (hcm : 0 < cm) (hcs : 0 < cs) :
    2 * (u + cs) * deriv (fun u ↦ log ((u + cs) / (cm + cs)) / 2) u = 1 := by
  have hder : HasDerivAt (fun u ↦ log ((u + cs) / (cm + cs)) / 2) _ u :=
    ((((hasDerivAt_id' _).add_const cs).div_const (cm + cs)).log (by positivity)).div_const 2
  rw [hder.deriv]
  field_simp

/-- In the wrong attempt, the factor gw by which migration enhances the zinc flux, 1 plus 2u times the derivative of the potential with respect to u, equals (2u + cs)/(u + cs). -/
theorem uniform_sodium_zinc_flux_factor (u cm cs gw : ℝ) (hu : 0 < u) (hcm : 0 < cm) (hcs : 0 < cs)
    (egw : gw = 1 + 2 * u * deriv (fun u ↦ log ((u + cs) / (cm + cs)) / 2) u) :
    gw = (2 * u + cs) / (u + cs) := by
  subst egw
  have hder : HasDerivAt (fun u ↦ log ((u + cs) / (cm + cs)) / 2) _ u :=
    ((((hasDerivAt_id' _).add_const cs).div_const (cm + cs)).log (by positivity)).div_const 2
  rw [hder.deriv]
  field_simp
  ring

/-- In the wrong attempt, with the zinc gradient written as Jz/(Da·gw), the migration flux of sodium towards the cathode equals (Db/Da)·Jz·cs/(2u + cs). -/
theorem uniform_sodium_spurious_sodium_flux (u cm cs Jz Da Db gw : ℝ) (hu : 0 < u) (hcm : 0 < cm) (hcs : 0 < cs) (hJz : 0 < Jz)
    (hDa : 0 < Da) (hDb : 0 < Db) (hne : Da * gw ≠ 0)
    (egw : gw = 1 + 2 * u * deriv (fun u ↦ log ((u + cs) / (cm + cs)) / 2) u) :
    Db * 2 * cs * deriv (fun u ↦ log ((u + cs) / (cm + cs)) / 2) u * Jz / (Da * gw) = Db / Da * Jz * cs / (2 * u + cs) := by
  subst egw
  have hder : HasDerivAt (fun u ↦ log ((u + cs) / (cm + cs)) / 2) _ u :=
    ((((hasDerivAt_id' _).add_const cs).div_const (cm + cs)).log (by positivity)).div_const 2
  rw [hder.deriv]
  field_simp
  ring

/-- The sodium concentration c2 = 2·cs·exp(−p) satisfies dc2/dp = −c2, the condition of zero sodium flux. -/
theorem boltzmann_sodium_satisfies_zero_flux (cs p c2 : ℝ) (hcs : 0 < cs) (ec2 : c2 = 2 * cs * exp (-p)) :
    deriv (fun p ↦ 2 * cs * exp (-p)) p = -c2 := by
  subst ec2
  have hder : HasDerivAt (fun p ↦ 2 * cs * exp (-p)) _ p :=
    (hasDerivAt_id' _).fun_neg.exp.const_mul (2 * cs)
  rw [hder.deriv]
  ring

/-- The sulfate concentration c3 = (cm + cs)·exp(2p) satisfies dc3/dp = 2·c3, the condition of zero sulfate flux. -/
theorem boltzmann_sulfate_satisfies_zero_flux (cm cs p c3 : ℝ) (hcm : 0 < cm) (hcs : 0 < cs) (ec3 : c3 = (cm + cs) * exp (2 * p)) :
    deriv (fun p ↦ (cm + cs) * exp (2 * p)) p = 2 * c3 := by
  subst ec3
  have hder : HasDerivAt (fun p ↦ (cm + cs) * exp (2 * p)) _ p :=
    ((hasDerivAt_id' _).const_mul 2).exp.const_mul (cm + cs)
  rw [hder.deriv]
  ring

/-- With Boltzmann distributions for sodium and sulfate, twice the derivative of the zinc concentration with respect to p equals 4·c3 + c2. -/
theorem zinc_derivative_with_respect_to_potential (cm cs p c2 c3 : ℝ) (hcm : 0 < cm) (hcs : 0 < cs) (ec2 : c2 = 2 * cs * exp (-p))
    (ec3 : c3 = (cm + cs) * exp (2 * p)) :
    2 * deriv (fun p ↦ (cm + cs) * exp (2 * p) - 2 * cs * exp (-p) / 2) p = 4 * c3 + c2 := by
  subst ec3 ec2
  have hder : HasDerivAt (fun p ↦ (cm + cs) * exp (2 * p) - 2 * cs * exp (-p) / 2) _ p :=
    (((hasDerivAt_id' _).const_mul 2).exp.const_mul (cm + cs)).fun_sub (((hasDerivAt_id' _).fun_neg.exp.const_mul (2 * cs)).div_const 2)
  rw [hder.deriv]
  ring

/-- In the correct treatment, dc1/dp + 2·c1, the coefficient of the potential gradient in Jz/Da, equals 4(cm + cs)·exp(2p) − cs·exp(−p). -/
theorem zinc_flux_coefficient_in_terms_of_potential (cm cs p c2 c3 c1 : ℝ) (hcm : 0 < cm) (hcs : 0 < cs) (ec2 : c2 = 2 * cs * exp (-p))
    (ec3 : c3 = (cm + cs) * exp (2 * p)) (ec1 : c1 = c3 - c2 / 2) :
    deriv (fun p ↦ (cm + cs) * exp (2 * p) - 2 * cs * exp (-p) / 2) p + 2 * c1 = 4 * (cm + cs) * exp (2 * p) - cs * exp (-p) := by
  subst ec1 ec3 ec2
  have hder : HasDerivAt (fun p ↦ (cm + cs) * exp (2 * p) - 2 * cs * exp (-p) / 2) _ p :=
    (((hasDerivAt_id' _).const_mul 2).exp.const_mul (cm + cs)).fun_sub (((hasDerivAt_id' _).fun_neg.exp.const_mul (2 * cs)).div_const 2)
  rw [hder.deriv]
  ring

/-- In terms of the zinc and sodium concentrations, the coefficient dc1/dp + 2·c1 equals 4·c1 + (3/2)·c2. -/
theorem zinc_flux_coefficient_in_terms_of_concentrations (cm cs p c2 c3 c1 : ℝ) (hcm : 0 < cm) (hcs : 0 < cs) (ec2 : c2 = 2 * cs * exp (-p))
    (ec3 : c3 = (cm + cs) * exp (2 * p)) (ec1 : c1 = c3 - c2 / 2) :
    deriv (fun p ↦ (cm + cs) * exp (2 * p) - 2 * cs * exp (-p) / 2) p + 2 * c1 = 4 * c1 + 3 * c2 / 2 := by
  subst ec1 ec3 ec2
  have hder : HasDerivAt (fun p ↦ (cm + cs) * exp (2 * p) - 2 * cs * exp (-p) / 2) _ p :=
    (((hasDerivAt_id' _).const_mul 2).exp.const_mul (cm + cs)).fun_sub (((hasDerivAt_id' _).fun_neg.exp.const_mul (2 * cs)).div_const 2)
  rw [hder.deriv]
  ring

/-- In the correct treatment, the total ion concentration at potential p is 2(cm + cs)·exp(2p) + cs·exp(−p). -/
theorem total_concentration_in_terms_of_potential (cm cs p c2 c3 c1 Ctot : ℝ) (hcm : 0 < cm) (hcs : 0 < cs) (ec2 : c2 = 2 * cs * exp (-p))
    (ec3 : c3 = (cm + cs) * exp (2 * p)) (ec1 : c1 = c3 - c2 / 2)
    (eCtot : Ctot = c1 + c2 + c3) :
    Ctot = 2 * (cm + cs) * exp (2 * p) + cs * exp (-p) := by
  subst eCtot ec1 ec3 ec2
  ring

/-- With electroneutrality, the total ion concentration equals twice the zinc concentration plus 3/2 times the sodium concentration. -/
theorem total_concentration_in_terms_of_zinc_and_sodium (cm cs p c2 c3 c1 Ctot : ℝ) (hcm : 0 < cm) (hcs : 0 < cs) (ec2 : c2 = 2 * cs * exp (-p))
    (ec3 : c3 = (cm + cs) * exp (2 * p)) (ec1 : c1 = c3 - c2 / 2)
    (eCtot : Ctot = c1 + c2 + c3) :
    Ctot = 2 * c1 + 3 * c2 / 2 := by
  subst eCtot ec1 ec3 ec2
  ring

end ZincDepositionFromZnsoWithNa
